import Mathlib

/-!
# Oxide loss and minimum selectivity in cobalt polishing

A cobalt overburden on oxide is polished until the last site on the wafer clears. The initial metal thickness varies between H(1 − u) and H(1 + u), where H is the nominal thickness. The removal rate varies from site to site by a factor between 1 − v and 1 + v, with v < 1, and this factor is the same for cobalt and oxide. The thickest metal occurs together with the lowest rate at one site, and the thinnest metal with the highest rate at another. Oxide at a site starts to polish when its metal is gone. The selectivity sel is the constant ratio of cobalt rate to oxide rate at a site. L is the largest oxide thickness that any site may lose. The smallest selectivity that keeps to this budget is 2H(u + v)/(L(1 − v)).
-/

open Real

namespace OxideLossAndMinimumSelectivityIn

/-- The oxide loss at the site with the thinnest metal and the highest rate, H/sel · ((1 + u)(1 + v)/(1 − v) − (1 − u)), equals 2H(u + v)/(sel(1 − v)). -/
theorem max_oxide_loss_simplified (u v H sel : ℝ) (hu : 0 < u) (hv : 0 < v) (hH : 0 < H) (hsel : 0 < sel) (hne : 1 - v ≠ 0)
    (hne1 : sel * (1 - v) ≠ 0) :
    H / sel * ((1 + u) * (1 + v) / (1 - v) - (1 - u)) = 2 * H * (u + v) / (sel * (1 - v)) := by
  field_simp
  ring

/-- The derivative of the minimum selectivity with respect to the thickness variation u, at fixed v, H and L, is 2H/(L(1 − v)). -/
theorem deriv_min_selectivity_thickness_variation (u v H L : ℝ) (hu : 0 < u) (hv : 0 < v) (hH : 0 < H) (hL : 0 < L) (hne : L * (1 - v) ≠ 0) :
    deriv (fun u ↦ 2 * H * (u + v) / (L * (1 - v))) u = 2 * H / (L * (1 - v)) := by
  have hder : HasDerivAt (fun u ↦ 2 * H * (u + v) / (L * (1 - v))) _ u :=
    (((hasDerivAt_id' _).add_const v).const_mul (2 * H)).div_const (L * (1 - v))
  rw [hder.deriv]
  ring

/-- The derivative of the minimum selectivity with respect to the rate variation v, at fixed u, H and L, is 2H(1 + u)/(L(1 − v)²). -/
theorem deriv_min_selectivity_rate_variation (u v H L : ℝ) (hu : 0 < u) (hv : 0 < v) (hH : 0 < H) (hL : 0 < L) (hne : L * (1 - v) ≠ 0)
    (hne1 : L * (1 - v) ^ 2 ≠ 0) :
    deriv (fun v ↦ 2 * H * (u + v) / (L * (1 - v))) v = 2 * H * (1 + u) / (L * (1 - v) ^ 2) := by
  have hder : HasDerivAt (fun v ↦ 2 * H * (u + v) / (L * (1 - v))) _ v :=
    (((hasDerivAt_id' _).const_add u).const_mul (2 * H)).fun_div (((hasDerivAt_id' _).const_sub 1).const_mul L) hne
  rw [hder.deriv]
  field_simp
  ring

end OxideLossAndMinimumSelectivityIn
